import Mathlib

/-!
# Identical traps that reproduce the mean and variance of junction leakage

A storage junction leaks through independently generating traps, Poisson distributed in energy with constant density G per unit energy, in a window much wider than the thermal energy kT and centred on the intrinsic level Eᵢ. With one common capture coefficient, nondegenerate statistics and no free carriers, a trap at energy E carries the Shockley-Read-Hall current i₀ sech((E − Eᵢ)/kT).

The symbol g stands for GkT > 0. Taken as given are the wide-window mean πg of a cell's leakage current, in units of i₀, and its cell-to-cell variance 2g, in units of i₀². The effective trap number, mean squared over variance, is π²g/2. The factor 2/π is the effective current per trap in units of i₀.

For a Poisson number of identical traps, the mean current is mean number times trap current, and the variance is mean number times trap current squared. The theorems check these two products.
-/

open Real

namespace IdenticalTrapsThatReproduceTheMean

/-- The effective trap number π²g/2 times the effective trap current 2/π equals πg, the wide-window mean leakage current in units of i₀. -/
theorem effective_traps_reproduce_mean_current (g : ℝ) (hg : 0 < g) :
    π ^ 2 * g / 2 * (2 / π) = π * g := by
  field_simp

/-- The effective trap number π²g/2 times the square of the effective trap current 2/π equals 2g, the wide-window variance of the leakage current in units of i₀². -/
theorem effective_traps_reproduce_current_variance (g : ℝ) (hg : 0 < g) :
    π ^ 2 * g / 2 * (2 / π) ^ 2 = 2 * g := by
  field_simp

end IdenticalTrapsThatReproduceTheMean
